import Mathlib

/-!
# Wavelengths per decay length of a damped spin wave

A spin wave u = exp(−kap·x)·exp[i(k·x−w·t)] of angular frequency w travels along x in a film with Gilbert damping a (also als), stiffness Dd and gap ω₀. The linearized Landau–Lifshitz–Gilbert equation requires Dd·(k+i·kap)² = w−ω₀+i·a·w. Here k is the wavenumber, 1/kap the amplitude decay length, sv = 1−ω₀/w, and k0s = √(sv·w/Dd) the undamped wavenumber. The number of wavelengths per amplitude decay length is Ns = (sv+√(sv²+a²))/(2π·a).

The energy flux is 2·Cs·Dd·w·k·|u|² and the dissipated power density is 2·Cs·a·w²·|u|², where Cs is the saturation magnetization divided by twice the gyromagnetic ratio. Steady energy balance requires the flux loss per length to equal the dissipation. The length ells = Dd·k0s/(a·w) is the flux decay length to leading order in a. A wrong trial wave takes it as the amplitude decay length, with wavenumber k0s.
-/

open Real

namespace WavelengthsPerDecayLengthOfA

/-- For the wrong trial wave, whose amplitude falls as exp(−x/ells), the flux 2·Cs·Dd·w·k0s·exp(−2x/ells) decreases per unit length by twice the dissipated power density 2·Cs·a·w²·exp(−2x/ells). -/
theorem wrong_trial_wave_flux_loss_is_twice_dissipation (x w Dd Cs a sv k0s ells : ℝ) (hx : 0 < x) (hw : 0 < w) (hDd : 0 < Dd) (hCs : 0 < Cs)
    (ha : 0 < a) (hsv : 0 < sv) (ek0s : k0s = √(sv * w / Dd))
    (eells : ells = Dd * k0s / (a * w)) :
    -deriv (fun x ↦ 2 * Cs * Dd * w * √(sv * w / Dd) * exp ((-2) * x / (Dd * √(sv * w / Dd) / (a * w)))) x = 2 * (2 * Cs * a * w ^ 2 * exp ((-2) * x / ells)) := by
  subst eells ek0s
  have hder : HasDerivAt (fun x ↦ 2 * Cs * Dd * w * √(sv * w / Dd) * exp ((-2) * x / (Dd * √(sv * w / Dd) / (a * w)))) _ x :=
    (((hasDerivAt_id' _).const_mul (-2)).div_const (Dd * √(sv * w / Dd) / (a * w))).exp.const_mul (2 * Cs * Dd * w * √(sv * w / Dd))
  rw [hder.deriv]
  field_simp

/-- Given the imaginary part of the dispersion relation, als = 2·Dd·k·kap/w, the amplitude decay length 1/kap divided by the wavelength 2π/k equals Dd·k²/(π·als·w). -/
theorem wavelengths_per_amplitude_decay_length (k kap w Dd als : ℝ) (hk : 0 < k) (hkap : 0 < kap) (hw : 0 < w) (hDd : 0 < Dd)
    (eals : als = 2 * Dd * k * kap / w) :
    1 / kap / (2 * π / k) = Dd * k ^ 2 / (π * als * w) := by
  subst eals
  field_simp

/-- At fixed damping a > 0 and for sv > 0, the derivative with respect to sv of Ns, the number of wavelengths per amplitude decay length, equals Ns/√(sv² + a²). -/
theorem derivative_of_wavelength_count_in_sv (a sv Ns : ℝ) (ha : 0 < a) (hsv : 0 < sv)
    (eNs : Ns = (sv + √(sv ^ 2 + a ^ 2)) / (2 * π * a)) :
    deriv (fun sv ↦ (sv + √(sv ^ 2 + a ^ 2)) / (2 * π * a)) sv = Ns / √(sv ^ 2 + a ^ 2) := by
  subst eNs
  have hder : HasDerivAt (fun sv ↦ (sv + √(sv ^ 2 + a ^ 2)) / (2 * π * a)) _ sv :=
    ((hasDerivAt_id' _).fun_add ((((hasDerivAt_id' _).fun_pow 2).add_const (a ^ 2)).sqrt (by positivity))).div_const (2 * π * a)
  rw [hder.deriv]
  field_simp
  ring

end WavelengthsPerDecayLengthOfA
